import Mathlib

/-!
# Arrhenius loss of indium during a linear temperature ramp

An uncapped InGaN well is heated linearly, T = T₀ + bt with b > 0, to the barrier temperature T_b. Its exposed indium is lost by first-order kinetics with rate constant k = ν·exp(−E/(k_B·T)), where ν and the activation energy E > 0 are constant. Temperatures are absolute.

In the first theorem, x is E/(k_B·T_b), y is T_b, and z = ln(k(T_b)/k(T)), so that the temperature is T = y/(1 + z/x); the derivative is with respect to z.

In the other two theorems, y is the current temperature T, q is E/k_B, and r is the ramp rate b. Thus exp(−q/y) is k/ν, r times the derivative with respect to y is the time derivative along the ramp, and y²/(q·r) is the time constant τ = k_B·T²/(E·b). The variables x, y, z, q and r are taken positive.
-/

open Real

namespace ArrheniusLossOfIndiumDuringA

/-- The temperature T = T_b/(1 + z/x), as a function of the logarithmic rate ratio z, has the derivative dT/dz = −(T_b/x)/(1 + z/x)². -/
theorem temperature_derivative_wrt_log_rate_ratio (x y z : ℝ) (hx : 0 < x) (hy : 0 < y) (hz : 0 < z) :
    deriv (fun z ↦ y / (1 + z / x)) z = (-(y / x)) / (1 + z / x) ^ 2 := by
  have hder : HasDerivAt (fun z ↦ y / (1 + z / x)) _ z :=
    (hasDerivAt_const _ y).fun_div (((hasDerivAt_id' _).div_const x).const_add 1) (by positivity)
  rw [hder.deriv]
  ring

/-- Along the linear ramp, the time derivative of the logarithm of the Arrhenius factor exp(−E/(k_B·T)) equals 1/τ, with τ = k_B·T²/(E·b). -/
theorem log_arrhenius_factor_rate_eq_inverse_time_constant (y q r : ℝ) (hy : 0 < y) (hq : 0 < q) (hr : 0 < r) :
    r * deriv (fun y ↦ log (exp ((-q) / y))) y = 1 / (y ^ 2 / (q * r)) := by
  have hder : HasDerivAt (fun y ↦ log (exp ((-q) / y))) _ y :=
    ((hasDerivAt_const _ (-q)).fun_div (hasDerivAt_id' _) (by positivity)).exp.log (by positivity)
  rw [hder.deriv]
  field_simp
  ring

/-- Along the linear ramp, the time derivative of the product of the Arrhenius factor and τ equals the Arrhenius factor times 1 + 2·k_B·T/E. -/
theorem rate_of_arrhenius_factor_times_time_constant (y q r : ℝ) (hy : 0 < y) (hq : 0 < q) (hr : 0 < r) :
    r * deriv (fun y ↦ exp ((-q) / y) * y ^ 2 / (q * r)) y = exp ((-q) / y) * (1 + 2 * y / q) := by
  have hder : HasDerivAt (fun y ↦ exp ((-q) / y) * y ^ 2 / (q * r)) _ y :=
    (((hasDerivAt_const _ (-q)).fun_div (hasDerivAt_id' _) (by positivity)).exp.fun_mul ((hasDerivAt_id' _).fun_pow 2)).div_const (q * r)
  rw [hder.deriv]
  field_simp
  ring

end ArrheniusLossOfIndiumDuringA
